import Mathlib

/-!
# Sag of a circular plate framed by a slender ring

A circular Kirchhoff plate of radius Rs, bending stiffness Ds, Poisson ratio nus and uniform natural curvature ks is joined at its simply supported rim to a slender ring of out-of-plane bending rigidity EIs. A uniform pressure ps pushes down. These quantities are positive; zero replaces ps without load and EIs without ring. Bs = Ds(1+nus) is the stiffness against spherical bending, bts = EIs/(Bs·Rs) is the ring-to-plate stiffness ratio, and bx is this ratio as a variable.

The upward deflection at distance ρ from the axis, from linear plate theory, is taken as given:
w(ρ) = ps(Rs⁴−ρ⁴)/(64Ds) − C(Rs²−ρ²)/2,
where C = q + (ks+2q/(1+nus))/(1+bts) and q = ps·Rs²/(16Ds).

The sag w(Rs)−w(0) is called sagS for the framed plate under pressure, ya0 for the unloaded bare plate, and ya1 for the unloaded framed plate.
-/

open Real

namespace SagOfACircularPlateFramed

/-- The sag of the framed plate under pressure is a + (f + g)/(1 + bts). Here a = ps·Rs⁴/(64Ds), f = ks·Rs²/2 and g = ps·Rs⁴/(16Bs) are lengths that do not depend on the ring. -/
theorem sag_of_framed_plate_under_pressure (Rs Ds ps ks EIs nus Bs bts sagS : ℝ) (hRs : 0 < Rs) (hDs : 0 < Ds) (hps : 0 < ps)
    (hks : 0 < ks) (hEIs : 0 < EIs) (hnus : 0 < nus) (eBs : Bs = Ds * (1 + nus))
    (ebts : bts = EIs / (Bs * Rs))
    (esagS : sagS = ps * (Rs ^ 4 - Rs ^ 4) / (64 * Ds) - (ps * Rs ^ 2 / (16 * Ds) + (ks + 2 * (ps * Rs ^ 2 / (16 * Ds)) / (1 + nus)) / (1 + EIs / (Ds * (1 + nus) * Rs))) * (Rs ^ 2 - Rs ^ 2) / 2 - (ps * (Rs ^ 4 - 0 ^ 4) / (64 * Ds) - (ps * Rs ^ 2 / (16 * Ds) + (ks + 2 * (ps * Rs ^ 2 / (16 * Ds)) / (1 + nus)) / (1 + EIs / (Ds * (1 + nus) * Rs))) * (Rs ^ 2 - 0 ^ 2) / 2)) :
    sagS = ps * Rs ^ 4 / (64 * Ds) + (ks * Rs ^ 2 / 2 + ps * Rs ^ 4 / (16 * Bs)) / (1 + bts) := by
  subst esagS ebts eBs
  field_simp
  ring

/-- The natural curvature equals twice the unloaded sag of the bare plate divided by the square of the radius. -/
theorem natural_curvature_from_bare_sag (Rs Ds ks nus ya0 : ℝ) (hRs : 0 < Rs) (hDs : 0 < Ds) (hks : 0 < ks) (hnus : 0 < nus)
    (hne : 1 + 0 / (Ds * (1 + nus) * Rs) ≠ 0)
    (eya0 : ya0 = 0 * (Rs ^ 4 - Rs ^ 4) / (64 * Ds) - (0 * Rs ^ 2 / (16 * Ds) + (ks + 2 * (0 * Rs ^ 2 / (16 * Ds)) / (1 + nus)) / (1 + 0 / (Ds * (1 + nus) * Rs))) * (Rs ^ 2 - Rs ^ 2) / 2 - (0 * (Rs ^ 4 - 0 ^ 4) / (64 * Ds) - (0 * Rs ^ 2 / (16 * Ds) + (ks + 2 * (0 * Rs ^ 2 / (16 * Ds)) / (1 + nus)) / (1 + 0 / (Ds * (1 + nus) * Rs))) * (Rs ^ 2 - 0 ^ 2) / 2)) :
    2 * ya0 / Rs ^ 2 = ks := by
  subst eya0
  field_simp
  ring

/-- The ring-to-plate stiffness ratio equals the unloaded sag of the bare plate minus that of the framed plate, divided by that of the framed plate. -/
theorem stiffness_ratio_from_unloaded_sags (Rs Ds ks EIs nus Bs bts ya0 ya1 : ℝ) (hRs : 0 < Rs) (hDs : 0 < Ds) (hks : 0 < ks)
    (hEIs : 0 < EIs) (hnus : 0 < nus) (hne : 1 + 0 / (Ds * (1 + nus) * Rs) ≠ 0)
    (hne1 : ya1 ≠ 0) (eBs : Bs = Ds * (1 + nus)) (ebts : bts = EIs / (Bs * Rs))
    (eya0 : ya0 = 0 * (Rs ^ 4 - Rs ^ 4) / (64 * Ds) - (0 * Rs ^ 2 / (16 * Ds) + (ks + 2 * (0 * Rs ^ 2 / (16 * Ds)) / (1 + nus)) / (1 + 0 / (Ds * (1 + nus) * Rs))) * (Rs ^ 2 - Rs ^ 2) / 2 - (0 * (Rs ^ 4 - 0 ^ 4) / (64 * Ds) - (0 * Rs ^ 2 / (16 * Ds) + (ks + 2 * (0 * Rs ^ 2 / (16 * Ds)) / (1 + nus)) / (1 + 0 / (Ds * (1 + nus) * Rs))) * (Rs ^ 2 - 0 ^ 2) / 2))
    (eya1 : ya1 = 0 * (Rs ^ 4 - Rs ^ 4) / (64 * Ds) - (0 * Rs ^ 2 / (16 * Ds) + (ks + 2 * (0 * Rs ^ 2 / (16 * Ds)) / (1 + nus)) / (1 + EIs / (Ds * (1 + nus) * Rs))) * (Rs ^ 2 - Rs ^ 2) / 2 - (0 * (Rs ^ 4 - 0 ^ 4) / (64 * Ds) - (0 * Rs ^ 2 / (16 * Ds) + (ks + 2 * (0 * Rs ^ 2 / (16 * Ds)) / (1 + nus)) / (1 + EIs / (Ds * (1 + nus) * Rs))) * (Rs ^ 2 - 0 ^ 2) / 2)) :
    (ya0 - ya1) / ya1 = bts := by
  subst eya1 eya0 ebts eBs
  field_simp
  ring

/-- For a positive stiffness ratio bx, the factor r = 1/(1 + bx), by which the ring reduces the unloaded sag, satisfies bx·dr/dbx = −r(1 − r). -/
theorem sensitivity_of_sag_reduction_factor_to_stiffness_ratio (bx : ℝ) (hbx : 0 < bx) :
    bx * deriv (fun bx ↦ 1 / (1 + bx)) bx = (-(1 / (1 + bx))) * (1 - 1 / (1 + bx)) := by
  have hder : HasDerivAt (fun bx ↦ 1 / (1 + bx)) _ bx :=
    (hasDerivAt_const _ 1).fun_div ((hasDerivAt_id' _).const_add 1) (by positivity)
  rw [hder.deriv]
  field_simp
  ring

end SagOfACircularPlateFramed
